import Mathlib

/-!
# Transverse modes and the static response of free electrons

A homogeneous, isotropic, nonchiral medium responds linearly to fields of wave vector (kx, ky, kz) and angular frequency w. k2 is the squared magnitude of the wave vector, cs the speed of light in vacuum, and eL and eTs are the longitudinal and transverse relative permittivities. If the same response is described by a permittivity ε = eL and a relative permeability μ, then 1/μ = 1 − w²(eTs − eL)/(cs²·k2).

For the static transverse response, the medium is a free electron gas at zero temperature with Fermi wave vector k_F. q is the field's wave number divided by 2k_F, and v is q plus the electron's wave-vector component along the field's wave vector, divided by k_F. At a component u·k_F with |u| < 1, the occupied states fill a disk of radius k_F√(1 − u²), whose fourth power gives the weight (1 − u²)².
-/

open Real

namespace TransverseModesAndTheStaticResponse

/-- The expression c²k² − ω²ε_T, whose zeros give the transverse modes, equals c²k²/μ − ω²ε_L, with 1/μ written out in terms of the two permittivities. -/
theorem transverse_mode_expression_in_terms_of_permeability (kx ky kz w eL eTs cs k2 : ℝ) (hkx : 0 < kx) (hky : 0 < ky) (hkz : 0 < kz) (hw : 0 < w)
    (heL : 0 < eL) (heTs : 0 < eTs) (hcs : 0 < cs) (ek2 : k2 = kx ^ 2 + ky ^ 2 + kz ^ 2) :
    cs ^ 2 * k2 - w ^ 2 * eTs = cs ^ 2 * k2 * (1 - w ^ 2 * (eTs - eL) / (cs ^ 2 * k2)) - w ^ 2 * eL := by
  subst ek2
  field_simp
  ring

/-- The weight (1 − u²)² at u = v − q minus the same expression at u = v + q equals 8qv(1 − q² − v²). -/
theorem difference_of_fermi_disk_weights (q v : ℝ) (hq : 0 < q) (hv : 0 < v) :
    (1 - (v - q) ^ 2) ^ 2 - (1 - (v + q) ^ 2) ^ 2 = 8 * q * v * (1 - q ^ 2 - v ^ 2) := by
  ring

end TransverseModesAndTheStaticResponse
